import Mathlib

/-!
# Saturation front in the conversion of a WO₃ film by BCl₃

BCl₃ in argon flows as a plug at speed u through a channel of height h, over an initially unconverted WO₃ film. The gas is uniform over the height, without axial diffusion, and enters at constant concentration c₀ from time t = 0. Conversion is irreversible and first order in gas concentration and unconverted sites, with rate constant k; full conversion takes σ molecules per unit area.

At distance x from the inlet, X = σkx/(hu) is the scaled position and T = kc₀(t − x/u) the scaled exposure since the gas arrived. The converted fraction is cov = (exp T − 1)/G and the gas concentration divided by c₀ is gas = exp T/G, with G = exp T + exp X − 1. For the front, a = exp(T − X) and q = exp(−X). For a required coverage at the film end, r is the ratio of converted to unconverted sites there, and X the scaled film length.
-/

open Real

namespace SaturationFrontInTheConversionOf

/-- At fixed exposure, the derivative of the relative gas concentration with respect to X equals minus that concentration times the unconverted fraction. -/
theorem gas_profile_satisfies_depletion_equation (X T G cov gas : ℝ) (hX : 0 < X) (hT : 0 < T) (hne : G ≠ 0)
    (hne1 : exp T + exp X - 1 ≠ 0) (eG : G = exp T + exp X - 1)
    (ecov : cov = (exp T - 1) / G) (egas : gas = exp T / G) :
    deriv (fun X ↦ exp T / (exp T + exp X - 1)) X = (-gas) * (1 - cov) := by
  subst egas ecov eG
  have hder : HasDerivAt (fun X ↦ exp T / (exp T + exp X - 1)) _ X :=
    (hasDerivAt_const _ (exp T)).fun_div (((hasDerivAt_id' _).exp.const_add (exp T)).sub_const 1) hne1
  rw [hder.deriv]
  field_simp
  ring

/-- At fixed position, the derivative of the converted fraction with respect to T equals the relative gas concentration times the unconverted fraction. -/
theorem coverage_satisfies_conversion_equation (X T G cov gas : ℝ) (hX : 0 < X) (hT : 0 < T) (hne : G ≠ 0)
    (hne1 : exp T + exp X - 1 ≠ 0) (eG : G = exp T + exp X - 1)
    (ecov : cov = (exp T - 1) / G) (egas : gas = exp T / G) :
    deriv (fun T ↦ (exp T - 1) / (exp T + exp X - 1)) T = gas * (1 - cov) := by
  subst egas ecov eG
  have hder : HasDerivAt (fun T ↦ (exp T - 1) / (exp T + exp X - 1)) _ T :=
    ((hasDerivAt_id' _).exp.sub_const 1).fun_div (((hasDerivAt_id' _).exp.add_const (exp X)).sub_const 1) hne1
  rw [hder.deriv]
  field_simp

/-- At the inlet, X = 0, the gas profile equals the inlet concentration for every positive exposure. -/
theorem gas_at_inlet_eq_one (T : ℝ) (hT : 0 < T) (hne : exp T + exp 0 - 1 ≠ 0) :
    exp T / (exp T + exp 0 - 1) = 1 := by
  norm_num

/-- At zero exposure, the converted fraction is zero at every position X > 0. -/
theorem coverage_at_zero_exposure_eq_zero (X : ℝ) (hX : 0 < X) (hne : exp 0 + exp X - 1 ≠ 0) :
    (exp 0 - 1) / (exp 0 + exp X - 1) = 0 := by
  norm_num

/-- The converted fraction can be written in terms of the front coordinate T − X and the factor exp(−X). -/
theorem coverage_in_front_coordinates (X T G cov : ℝ) (hX : 0 < X) (hT : 0 < T) (hne : G ≠ 0)
    (hne1 : exp (T - X) + 1 - exp (-X) ≠ 0) (eG : G = exp T + exp X - 1)
    (ecov : cov = (exp T - 1) / G) :
    (exp (T - X) - exp (-X)) / (exp (T - X) + 1 - exp (-X)) = cov := by
  subst ecov eG
  simp only [Real.exp_add, Real.exp_sub, Real.exp_neg]
  field_simp

/-- The relative gas concentration can be written in terms of the front coordinate T − X and the factor exp(−X). -/
theorem gas_in_front_coordinates (X T G gas : ℝ) (hX : 0 < X) (hT : 0 < T) (hne : G ≠ 0)
    (hne1 : exp (T - X) + 1 - exp (-X) ≠ 0) (eG : G = exp T + exp X - 1)
    (egas : gas = exp T / G) :
    exp (T - X) / (exp (T - X) + 1 - exp (-X)) = gas := by
  subst egas eG
  simp only [Real.exp_add, Real.exp_sub, Real.exp_neg]
  field_simp

/-- At fixed a, the derivative of the converted fraction with respect to q at q = 0 is −1/(1 + a)². -/
theorem coverage_front_first_order_coefficient (a : ℝ) (ha : 0 < a) (hne : a + 1 - 0 ≠ 0) :
    deriv (fun q ↦ (a - q) / (a + 1 - q)) 0 = (-1) / (1 + a) ^ 2 := by
  have hder : HasDerivAt (fun q ↦ (a - q) / (a + 1 - q)) _ 0 :=
    ((hasDerivAt_id' _).const_sub a).fun_div ((hasDerivAt_id' _).const_sub (a + 1)) (by positivity)
  rw [hder.deriv]
  ring

/-- At fixed a, the derivative of the relative gas concentration with respect to q at q = 0 is a/(1 + a)². -/
theorem gas_front_first_order_coefficient (a : ℝ) (ha : 0 < a) (hne : a + 1 - 0 ≠ 0) :
    deriv (fun q ↦ a / (a + 1 - q)) 0 = a / (1 + a) ^ 2 := by
  have hder : HasDerivAt (fun q ↦ a / (a + 1 - q)) _ 0 :=
    (hasDerivAt_const _ a).fun_div ((hasDerivAt_id' _).const_sub (a + 1)) (by positivity)
  rw [hder.deriv]
  ring

/-- The exposure ln(1 + r exp X), required for the site ratio r at the film end, has the derivative r/(1 + r) with respect to the scaled film length X at X = 0. -/
theorem required_exposure_slope_at_zero_film_length (r : ℝ) (hr : 0 < r) :
    deriv (fun X ↦ log (1 + r * exp X)) 0 = r / (1 + r) := by
  have hder : HasDerivAt (fun X ↦ log (1 + r * exp X)) _ 0 :=
    (((hasDerivAt_id' _).exp.const_mul r).const_add 1).log (by positivity)
  rw [hder.deriv]
  norm_num

end SaturationFrontInTheConversionOf
